import Mathlib

/-!
# Transverse-energy diffusion of channelled ions in a two-site model

An ion moves at a small angle to a crystal axis and is scattered elastically by independent, isotropic small kicks. The cell has two flat sites: the open channel with area fraction p1 and potential 0, and the region near the atomic strings with area fraction 1 − p1 and potential v0. The transverse energy, called x or e0, lies above v0, and ions of given transverse energy fill the accessible transverse phase space uniformly.

The heating rates sa (channel) and sb (near the strings) are the mean gains of transverse energy per unit depth, and sm is their area average. The diffusion coefficient is half the rate at which the variance of the transverse energy grows with depth; it is the area average of transverse kinetic energy times heating rate. Two energies serve as abbreviations: em = (1 − p1)·sb·v0/sm and cm = p1·(1 − p1)·(sb − sa)·v0/sm.
-/

open Real

namespace TransverseEnergyDiffusionOfChannelledIons

/-- The area-averaged transverse kinetic energy divided by the diffusion coefficient equals (1 + cm/(x − em))/sm. -/
theorem mean_kinetic_energy_div_diffusion_coefficient (x v0 sa sb p1 sm cm em : ℝ) (hx : 0 < x) (hv0 : 0 < v0) (hsa : 0 < sa) (hsb : 0 < sb)
    (hp1 : 0 < p1) (hne : sm ≠ 0) (hne1 : p1 * sa * x + (1 - p1) * sb * (x - v0) ≠ 0)
    (hne2 : x - em ≠ 0) (esm : sm = p1 * sa + (1 - p1) * sb)
    (ecm : cm = p1 * (1 - p1) * (sb - sa) * v0 / sm) (eem : em = (1 - p1) * sb * v0 / sm) :
    (x - (1 - p1) * v0) / (p1 * sa * x + (1 - p1) * sb * (x - v0)) = (1 + cm / (x - em)) / sm := by
  subst eem ecm esm
  grind

/-- The diffusion coefficient equals the area-averaged transverse kinetic energy times the area-averaged heating rate, minus p1·(1 − p1)·(sb − sa)·v0. -/
theorem diffusion_coefficient_eq_product_of_averages_sub_correction (e0 v0 sa sb p1 sm : ℝ) (he0 : 0 < e0) (hv0 : 0 < v0) (hsa : 0 < sa) (hsb : 0 < sb)
    (hp1 : 0 < p1) (esm : sm = p1 * sa + (1 - p1) * sb) :
    p1 * sa * e0 + (1 - p1) * sb * (e0 - v0) = (e0 - (1 - p1) * v0) * sm - p1 * (1 - p1) * (sb - sa) * v0 := by
  subst esm
  ring

end TransverseEnergyDiffusionOfChannelledIons
